import Mathlib

/-!
# Algebraic steps in the Debye–Hückel–Onsager limiting law of conductance

A fully dissociated salt, modelled as weakly coupled point ions in a continuum solvent, conducts in a weak field. Cation and anion have valences za and −zb, diffusion coefficients Da and Db and, by electroneutrality, number densities Nq/za and Nq/zb. lb is the Bjerrum length, K2 the squared inverse screening length κ², qs the number q in the second decay length 1/(√q·κ) of the distorted ionic atmosphere, and s = √q.

With x = √(c/c°), for salt concentration c and unit concentration c°, the conductance per mole of positive charge is (La+Lb)(1−Sa·x) − Wa·x. Here La and Lb are the cation's and anion's equivalent conductances at infinite dilution, Sa is the relaxation coefficient, proportional to q/(1+√q), and Wa is the electrophoretic coefficient, of which the cation bears the share za/(za+zb).
-/

open Real

namespace AlgebraicStepsInTheDebyeH

/-- With the electroneutral densities n₊ = Nq/za and n₋ = Nq/zb, the screening sum 4π·lb·(za²n₊ + zb²n₋) equals κ² = 4π·lb·Nq·(za + zb). -/
theorem screening_sum_of_electroneutral_salt (za zb Nq lb K2 : ℝ) (hza : 0 < za) (hzb : 0 < zb) (hNq : 0 < Nq) (hlb : 0 < lb)
    (eK2 : K2 = 4 * π * lb * Nq * (za + zb)) :
    4 * π * lb * (za ^ 2 * (Nq / za) + zb ^ 2 * (Nq / zb)) = K2 := by
  subst eK2
  field_simp

/-- Weighting the cation and anion terms of the screening sum by Da/(Da + Db) and Db/(Da + Db) gives q·κ², where q = (za·Da + zb·Db)/((za + zb)(Da + Db)). -/
theorem diffusion_weighted_screening_sum_eq_q_mul_kappa_sq (za zb Da Db Nq lb K2 qs : ℝ) (hza : 0 < za) (hzb : 0 < zb) (hDa : 0 < Da) (hDb : 0 < Db)
    (hNq : 0 < Nq) (hlb : 0 < lb) (eK2 : K2 = 4 * π * lb * Nq * (za + zb))
    (eqs : qs = (za * Da + zb * Db) / ((za + zb) * (Da + Db))) :
    4 * π * lb * (Da * za ^ 2 * (Nq / za) + Db * zb ^ 2 * (Nq / zb)) / (Da + Db) = qs * K2 := by
  subst eqs eK2
  field_simp

/-- The cation transference number, the cation's conductance divided by the total in the limiting law, has the derivative (La/(La + Lb) − za/(za + zb))·Wa/(La + Lb) with respect to x = √(c/c°) at x = 0. This slope does not contain the relaxation coefficient Sa. -/
theorem cation_transference_number_slope_at_infinite_dilution (za zb La Lb Sa Wa : ℝ) (hza : 0 < za) (hzb : 0 < zb) (hLa : 0 < La) (hLb : 0 < Lb)
    (hSa : 0 < Sa) (hWa : 0 < Wa) (hne : (La + Lb) * (1 - Sa * 0) - Wa * 0 ≠ 0) :
    deriv (fun x ↦ (La * (1 - Sa * x) - za * Wa * x / (za + zb)) / ((La + Lb) * (1 - Sa * x) - Wa * x)) 0 = (La / (La + Lb) - za / (za + zb)) * Wa / (La + Lb) := by
  have hder : HasDerivAt (fun x ↦ (La * (1 - Sa * x) - za * Wa * x / (za + zb)) / ((La + Lb) * (1 - Sa * x) - Wa * x)) _ 0 :=
    (((((hasDerivAt_id' _).const_mul Sa).const_sub 1).const_mul La).fun_sub (((hasDerivAt_id' _).const_mul (za * Wa)).div_const (za + zb))).fun_div (((((hasDerivAt_id' _).const_mul Sa).const_sub 1).const_mul (La + Lb)).fun_sub ((hasDerivAt_id' _).const_mul Wa)) (by positivity)
  rw [hder.deriv]
  field_simp
  ring

/-- The deviation of q from 1/2 is the product of the difference of the valence magnitudes, za − zb, and the difference of the diffusion coefficients, Da − Db, divided by 2(za + zb)(Da + Db). -/
theorem q_sub_half_factorizes (za zb Da Db qs : ℝ) (hza : 0 < za) (hzb : 0 < zb) (hDa : 0 < Da) (hDb : 0 < Db)
    (eqs : qs = (za * Da + zb * Db) / ((za + zb) * (Da + Db))) :
    qs - 1 / 2 = (za - zb) * (Da - Db) / (2 * (za + zb) * (Da + Db)) := by
  subst eqs
  field_simp
  ring

/-- For s = √q > 0, the factor s²/(1 + s) in the relaxation coefficient has the derivative s(s + 2)/(1 + s)² with respect to s. -/
theorem relaxation_factor_deriv_wrt_sqrt_q (s : ℝ) (hs : 0 < s) :
    deriv (fun s ↦ s ^ 2 / (1 + s)) s = s * (s + 2) / (1 + s) ^ 2 := by
  have hder : HasDerivAt (fun s ↦ s ^ 2 / (1 + s)) _ s :=
    ((hasDerivAt_id' _).fun_pow 2).fun_div ((hasDerivAt_id' _).const_add 1) (by positivity)
  rw [hder.deriv]
  ring

end AlgebraicStepsInTheDebyeH
